import Mathlib

/-!
# In-plane phonon conduction in a film: steps toward the Fuchs–Sondheimer thick-film limit

Gray, isotropic phonons with mean free path Ls carry heat along a film of thickness ds; z is the height above the lower wall and de = ds/Ls. Each wall reflects a fraction ps specularly, the rest diffusely. A phonon's direction has z-component ±mu. In steady state, to first order in the temperature gradient T′ = dT/dx, the relaxation-time Boltzmann equation for the energy distribution's deviation g from equilibrium is ±Ls·mu·∂g/∂z + g = G. Here G = −C·Ls·T′·Ωx is the bulk deviation, with C the heat capacity per volume and Ωx the direction's x-component. The diffusely returned deviation vanishes by azimuthal symmetry. The comments write E = exp(−de/mu) = exp(−ds/(Ls·mu)) for the attenuation over one crossing and A = (1 − ps)/(1 − ps·E). The theorems take their variables positive and, where it is a denominator, 1 − ps·E nonzero.
-/

open Real

namespace InPlanePhononConductionInA

/-- For phonons moving away from the wall at z = 0, the deviation g = G·(1 − A·exp(−z/(Ls·mu))) satisfies Ls·mu·∂g/∂z + g = G. -/
theorem upward_deviation_solves_boltzmann_equation (mu z Ls ds G ps : ℝ) (hmu : 0 < mu) (hz : 0 < z) (hLs : 0 < Ls) (hds : 0 < ds)
    (hG : 0 < G) (hps : 0 < ps) (hne : 1 - ps * exp ((-ds) / (Ls * mu)) ≠ 0) :
    Ls * mu * deriv (fun z ↦ G * (1 - (1 - ps) / (1 - ps * exp ((-ds) / (Ls * mu))) * exp ((-z) / (Ls * mu)))) z + G * (1 - (1 - ps) / (1 - ps * exp ((-ds) / (Ls * mu))) * exp ((-z) / (Ls * mu))) = G := by
  have hder : HasDerivAt (fun z ↦ G * (1 - (1 - ps) / (1 - ps * exp ((-ds) / (Ls * mu))) * exp ((-z) / (Ls * mu)))) _ z :=
    ((((hasDerivAt_id' _).fun_neg.div_const (Ls * mu)).exp.const_mul ((1 - ps) / (1 - ps * exp ((-ds) / (Ls * mu))))).const_sub 1).const_mul G
  rw [hder.deriv]
  field_simp
  ring

/-- For phonons moving away from the wall at z = ds, the deviation g = G·(1 − A·exp(−(ds − z)/(Ls·mu))) satisfies −Ls·mu·∂g/∂z + g = G. -/
theorem downward_deviation_solves_boltzmann_equation (mu z Ls ds G ps : ℝ) (hmu : 0 < mu) (hz : 0 < z) (hLs : 0 < Ls) (hds : 0 < ds)
    (hG : 0 < G) (hps : 0 < ps) (hne : 1 - ps * exp ((-ds) / (Ls * mu)) ≠ 0) :
    (-Ls) * mu * deriv (fun z ↦ G * (1 - (1 - ps) / (1 - ps * exp ((-ds) / (Ls * mu))) * exp ((-(ds - z)) / (Ls * mu)))) z + G * (1 - (1 - ps) / (1 - ps * exp ((-ds) / (Ls * mu))) * exp ((-(ds - z)) / (Ls * mu))) = G := by
  have hder : HasDerivAt (fun z ↦ G * (1 - (1 - ps) / (1 - ps * exp ((-ds) / (Ls * mu))) * exp ((-(ds - z)) / (Ls * mu)))) _ z :=
    (((((hasDerivAt_id' _).const_sub ds).fun_neg.div_const (Ls * mu)).exp.const_mul ((1 - ps) / (1 - ps * exp ((-ds) / (Ls * mu))))).const_sub 1).const_mul G
  rw [hder.deriv]
  field_simp
  ring

/-- The amplitude A satisfies the wall condition 1 − A = ps·(1 − A·E): in units of G, the deviation leaving a wall is ps times the deviation arriving at it. -/
theorem deficit_amplitude_satisfies_wall_condition (mu de ps : ℝ) (hmu : 0 < mu) (hde : 0 < de) (hps : 0 < ps)
    (hne : 1 - ps * exp ((-de) / mu) ≠ 0) :
    1 - (1 - ps) / (1 - ps * exp ((-de) / mu)) = ps * (1 - (1 - ps) / (1 - ps * exp ((-de) / mu)) * exp ((-de) / mu)) := by
  grind

/-- The fraction (1 − E)/(1 − ps·E), which appears in the Fuchs–Sondheimer conductivity integral, equals 1 − (1 − ps)·E/(1 − ps·E). -/
theorem fuchs_sondheimer_fraction_eq_one_sub_remainder (mu de ps : ℝ) (hmu : 0 < mu) (hde : 0 < de) (hps : 0 < ps)
    (hne : 1 - ps * exp ((-de) / mu) ≠ 0) :
    (1 - exp ((-de) / mu)) / (1 - ps * exp ((-de) / mu)) = 1 - (1 - ps) * exp ((-de) / mu) / (1 - ps * exp ((-de) / mu)) := by
  grind

/-- The thickness ds times the thick-film expression 1 − 3·(1 − ps)·Ls/(8·ds) for the ratio of film to bulk conductivity equals ds − 2w, where w = (3/16)·(1 − ps)·Ls is the thickness lost at each wall. -/
theorem thick_film_correction_as_lost_thickness (Ls ds ps : ℝ) (hLs : 0 < Ls) (hds : 0 < ds) (hps : 0 < ps) :
    ds * (1 - 3 * (1 - ps) * Ls / (8 * ds)) = ds - 2 * (3 / 16) * (1 - ps) * Ls := by
  field_simp
  ring

end InPlanePhononConductionInA
